import Mathlib

/-!
# Diffraction peak shift and width in a two-cell model of misfit dislocations

Misfit dislocations with Burgers vector bb along the interface direction x shift and broaden a film's diffraction peak. Two model cells of total width ww, left and right of the observation point, each independently hold one dislocation with probability pp. Each dislocation adds strain e1 = bb/ww and rotation +e1 (left) or −e1 (right). X and Z, taken positive, are the x and z (outward normal) components of the dislocation-free film's reciprocal vector; kp = ν/(1−ν), with Poisson's ratio ν. Assuming isotropic elasticity and plane strain, a region at the free surface with strain ε and rotation ω scatters at the offset q_x = −(X·ε+Z·ω), q_z = X·ω+kp·Z·ε. With the left, right or both cells occupied, q_x is qa, qb, qc and q_z is za, zb, zc, respectively; otherwise both vanish. Their probability-weighted means are mx and mz.
-/

open Real

namespace DiffractionPeakShiftAndWidthIn

/-- The mean lateral offset of the peak is mx = −ρ·bb·X, where ρ = 2pp/ww is the dislocation density. -/
theorem mean_lateral_peak_shift (pp X Z ww bb e1 qa qb qc mx : ℝ) (hpp : 0 < pp) (hX : 0 < X) (hZ : 0 < Z) (hww : 0 < ww)
    (hbb : 0 < bb) (ee1 : e1 = bb / ww) (eqa : qa = (-(X + Z)) * e1)
    (eqb : qb = (-(X - Z)) * e1) (eqc : qc = (-2) * X * e1)
    (emx : mx = pp * (1 - pp) * (qa + qb) + pp ^ 2 * qc) :
    mx = (-(2 * pp / ww)) * bb * X := by
  subst emx eqc eqb eqa ee1
  ring

/-- The mean offset of the peak along the surface normal is mz = kp·ρ·bb·Z, where ρ = 2pp/ww is the dislocation density. -/
theorem mean_normal_peak_shift (pp X Z kp ww bb e1 za zb zc mz : ℝ) (hpp : 0 < pp) (hX : 0 < X) (hZ : 0 < Z)
    (hkp : 0 < kp) (hww : 0 < ww) (hbb : 0 < bb) (ee1 : e1 = bb / ww)
    (eza : za = (kp * Z + X) * e1) (ezb : zb = (kp * Z - X) * e1)
    (ezc : zc = 2 * kp * Z * e1) (emz : mz = pp * (1 - pp) * (za + zb) + pp ^ 2 * zc) :
    mz = kp * (2 * pp / ww) * bb * Z := by
  subst emz ezc ezb eza ee1
  ring

/-- The variance of the lateral offset q_x over the four occupations of the two cells is (1−pp)·ρ·bb²·(X² + Z²)/ww, with ρ = 2pp/ww. -/
theorem variance_of_lateral_offset (pp X Z ww bb e1 qa qb qc mx : ℝ) (hpp : 0 < pp) (hX : 0 < X) (hZ : 0 < Z) (hww : 0 < ww)
    (hbb : 0 < bb) (ee1 : e1 = bb / ww) (eqa : qa = (-(X + Z)) * e1)
    (eqb : qb = (-(X - Z)) * e1) (eqc : qc = (-2) * X * e1)
    (emx : mx = pp * (1 - pp) * (qa + qb) + pp ^ 2 * qc) :
    pp * (1 - pp) * (qa ^ 2 + qb ^ 2) + pp ^ 2 * qc ^ 2 - mx ^ 2 = (1 - pp) * (2 * pp / ww) * bb ^ 2 / ww * (X ^ 2 + Z ^ 2) := by
  subst emx eqc eqb eqa ee1
  ring

/-- The variance of the normal offset q_z over the four occupations of the two cells is (1−pp)·ρ·bb²·(X² + kp²·Z²)/ww, with ρ = 2pp/ww. -/
theorem variance_of_normal_offset (pp X Z kp ww bb e1 za zb zc mz : ℝ) (hpp : 0 < pp) (hX : 0 < X) (hZ : 0 < Z)
    (hkp : 0 < kp) (hww : 0 < ww) (hbb : 0 < bb) (ee1 : e1 = bb / ww)
    (eza : za = (kp * Z + X) * e1) (ezb : zb = (kp * Z - X) * e1)
    (ezc : zc = 2 * kp * Z * e1) (emz : mz = pp * (1 - pp) * (za + zb) + pp ^ 2 * zc) :
    pp * (1 - pp) * (za ^ 2 + zb ^ 2) + pp ^ 2 * zc ^ 2 - mz ^ 2 = (1 - pp) * (2 * pp / ww) * bb ^ 2 / ww * (X ^ 2 + kp ^ 2 * Z ^ 2) := by
  subst emz ezc ezb eza ee1
  ring

end DiffractionPeakShiftAndWidthIn
